import Mathlib

/-!
# Discharge of an isolated gate by Fowler–Nordheim tunnelling

After a plasma is switched off, a charged transistor gate discharges only by tunnelling through its oxide. The uniform oxide field E drives the current density J = A·E²·exp(−b/E), with constants A and b. Charge balance gives J = −k·ep·dE/dt, where ep is the oxide's absolute permittivity and k is the gate node's total capacitance divided by the oxide capacitance. Time since switch-off is written tt or t. The field then follows E = b/ln((tt + tz)/ts), with the times ts = k·ep/(A·b) and tz = ts·exp(b/E₀), where E₀ is the initial field.

Damage is assumed to add linearly, with a constant-field oxide lifetime proportional to exp(g·b/E). For g = 1, the damage rate relative to its initial value is 1/(1 + t/tz). The equivalent stress time is the duration at constant E₀ that does the same damage as the discharge.
-/

open Real

namespace DischargeOfAnIsolatedGateBy

/-- For the field E = b/ln((tt + tz)/ts), with positive time and parameters and a nonzero logarithm, the current density −k·ep·dE/dtt equals k·ep·b/((tt + tz)·ln²((tt + tz)/ts)). -/
theorem current_density_along_discharge_curve (b k ep tt tz ts : ℝ) (hb : 0 < b) (hk : 0 < k) (hep : 0 < ep) (htt : 0 < tt)
    (htz : 0 < tz) (hts : 0 < ts) (hne : log ((tt + tz) / ts) ≠ 0)
    (hne1 : (tt + tz) * (log ((tt + tz) / ts)) ^ 2 ≠ 0) :
    (-k) * ep * deriv (fun tt ↦ b / log ((tt + tz) / ts)) tt = k * ep * b / ((tt + tz) * (log ((tt + tz) / ts)) ^ 2) := by
  have hder : HasDerivAt (fun tt ↦ b / log ((tt + tz) / ts)) _ tt :=
    (hasDerivAt_const _ b).fun_div ((((hasDerivAt_id' _).add_const tz).div_const ts).log (by positivity)) hne
  rw [hder.deriv]
  field_simp
  ring

/-- For positive t and tz, the derivative with respect to t of tz·ln(1 + t/tz), the equivalent stress time for g = 1, equals the relative damage rate 1/(1 + t/tz). -/
theorem equivalent_stress_time_derivative_for_unit_exponent (t tz : ℝ) (ht : 0 < t) (htz : 0 < tz) :
    deriv (fun t ↦ tz * log (1 + t / tz)) t = 1 / (1 + t / tz) := by
  have hder : HasDerivAt (fun t ↦ tz * log (1 + t / tz)) _ t :=
    ((((hasDerivAt_id' _).div_const tz).const_add 1).log (by positivity)).const_mul tz
  rw [hder.deriv]
  field_simp

end DischargeOfAnIsolatedGateBy
